import Mathlib

/-!
# Electron fluxes in a quasi-ballistic transistor base

Electrons cross the field-free SiGe base of an npn transistor, from the emitter side at x = 0 to the collector side at x = L. They are nondegenerate and do not recombine. They form two streams, each with the velocity distribution of half a Maxwellian. In a slice dx, a fraction dx/el of either stream is turned into the other, so el is the mean free path for backscattering. A full Maxwellian of density n sends the flux n·vr toward one side. The emitter injects the flux dens·vr, where dens is the density of a population in equilibrium with it.

For an absorbing collector, Fp and Fm are the fluxes toward +x and −x, both counted positive, and Fnet = Fp − Fm. For a collector edge that returns a fraction r of the arriving electrons, the corresponding fluxes are Gp, Gm and Gnet.
-/

open Real

namespace ElectronFluxesInAQuasiBallistic

/-- With an absorbing collector, the slope of the stated forward flux is minus the difference between the forward and backward fluxes, divided by the mean free path. -/
theorem forward_flux_satisfies_balance (x L el vr dens Fnet Fm Fp : ℝ) (hx : 0 < x) (hL : 0 < L) (hel : 0 < el) (hvr : 0 < vr)
    (hdens : 0 < dens) (eFnet : Fnet = dens * vr / (1 + L / el))
    (eFm : Fm = Fnet * (L - x) / el) (eFp : Fp = Fnet * (1 + (L - x) / el)) :
    deriv (fun x ↦ dens * vr / (1 + L / el) * (1 + (L - x) / el)) x = (-(Fp - Fm)) / el := by
  subst eFp eFm eFnet
  have hder : HasDerivAt (fun x ↦ dens * vr / (1 + L / el) * (1 + (L - x) / el)) _ x :=
    ((((hasDerivAt_id' _).const_sub L).div_const el).const_add 1).const_mul (dens * vr / (1 + L / el))
  rw [hder.deriv]
  ring

/-- With an absorbing collector, the slope of the stated backward flux is also minus the difference between the forward and backward fluxes, divided by the mean free path. -/
theorem backward_flux_satisfies_balance (x L el vr dens Fnet Fm Fp : ℝ) (hx : 0 < x) (hL : 0 < L) (hel : 0 < el) (hvr : 0 < vr)
    (hdens : 0 < dens) (eFnet : Fnet = dens * vr / (1 + L / el))
    (eFm : Fm = Fnet * (L - x) / el) (eFp : Fp = Fnet * (1 + (L - x) / el)) :
    deriv (fun x ↦ dens * vr / (1 + L / el) * (L - x) / el) x = (-(Fp - Fm)) / el := by
  subst eFp eFm eFnet
  have hder : HasDerivAt (fun x ↦ dens * vr / (1 + L / el) * (L - x) / el) _ x :=
    (((hasDerivAt_id' _).const_sub L).const_mul (dens * vr / (1 + L / el))).div_const el
  rw [hder.deriv]
  ring

/-- For the stated fluxes with an absorbing collector, the net flux equals −el·vr times the derivative of the electron density with respect to x. This is Fick's law with the diffusion coefficient el·vr. -/
theorem net_flux_obeys_fick_law (x L el vr dens Fnet : ℝ) (hx : 0 < x) (hL : 0 < L) (hel : 0 < el) (hvr : 0 < vr)
    (hdens : 0 < dens) (eFnet : Fnet = dens * vr / (1 + L / el)) :
    (-el) * vr * deriv (fun x ↦ (dens * vr / (1 + L / el) * (1 + (L - x) / el) + dens * vr / (1 + L / el) * (L - x) / el) / (2 * vr)) x = Fnet := by
  subst eFnet
  have hder : HasDerivAt (fun x ↦ (dens * vr / (1 + L / el) * (1 + (L - x) / el) + dens * vr / (1 + L / el) * (L - x) / el) / (2 * vr)) _ x :=
    ((((((hasDerivAt_id' _).const_sub L).div_const el).const_add 1).const_mul (dens * vr / (1 + L / el))).fun_add ((((hasDerivAt_id' _).const_sub L).const_mul (dens * vr / (1 + L / el))).div_const el)).div_const (2 * vr)
  rw [hder.deriv]
  field_simp
  ring

/-- With an absorbing collector, the stated forward flux at x = 0 equals the flux injected by the emitter. -/
theorem forward_flux_at_emitter_eq_injected (L el vr dens : ℝ) (hL : 0 < L) (hel : 0 < el) (hvr : 0 < vr) (hdens : 0 < dens) :
    dens * vr / (1 + L / el) * (1 + (L - 0) / el) = dens * vr := by
  field_simp
  ring

/-- With an absorbing collector, the net flux equals dens divided by the sum of a scattering term, L/(el·vr), and an injection term, 1/vr. -/
theorem net_flux_eq_density_over_scattering_plus_injection (L el vr dens Fnet : ℝ) (hL : 0 < L) (hel : 0 < el) (hvr : 0 < vr) (hdens : 0 < dens)
    (eFnet : Fnet = dens * vr / (1 + L / el)) :
    Fnet = dens / (L / (el * vr) + 1 / vr) := by
  subst eFnet
  field_simp
  ring

/-- With a reflecting collector edge, the slope of the stated forward flux is minus the difference between the forward and backward fluxes, divided by the mean free path. -/
theorem forward_flux_satisfies_balance_with_reflection (x L el vr dens r Gnet Gm Gp : ℝ) (hx : 0 < x) (hL : 0 < L) (hel : 0 < el) (hvr : 0 < vr)
    (hdens : 0 < dens) (hr : 0 < r) (hne : L / (el * vr) + 1 / ((1 - r) * vr) ≠ 0)
    (hne1 : (1 - r) * vr ≠ 0) (hne2 : 1 - r ≠ 0)
    (eGnet : Gnet = dens / (L / (el * vr) + 1 / ((1 - r) * vr)))
    (eGm : Gm = Gnet * (r / (1 - r) + (L - x) / el))
    (eGp : Gp = Gnet * (1 / (1 - r) + (L - x) / el)) :
    deriv (fun x ↦ dens / (L / (el * vr) + 1 / ((1 - r) * vr)) * (1 / (1 - r) + (L - x) / el)) x = (-(Gp - Gm)) / el := by
  subst eGp eGm eGnet
  have hder : HasDerivAt (fun x ↦ dens / (L / (el * vr) + 1 / ((1 - r) * vr)) * (1 / (1 - r) + (L - x) / el)) _ x :=
    ((((hasDerivAt_id' _).const_sub L).div_const el).const_add (1 / (1 - r))).const_mul (dens / (L / (el * vr) + 1 / ((1 - r) * vr)))
  rw [hder.deriv]
  field_simp
  ring

/-- With a reflecting collector edge, the stated forward flux at x = 0 equals the flux injected by the emitter. -/
theorem forward_flux_at_emitter_eq_injected_with_reflection (L el vr dens r : ℝ) (hL : 0 < L) (hel : 0 < el) (hvr : 0 < vr) (hdens : 0 < dens)
    (hr : 0 < r) (hne : L / (el * vr) + 1 / ((1 - r) * vr) ≠ 0) (hne1 : (1 - r) * vr ≠ 0)
    (hne2 : 1 - r ≠ 0) :
    dens / (L / (el * vr) + 1 / ((1 - r) * vr)) * (1 / (1 - r) + (L - 0) / el) = dens * vr := by
  grind

/-- At the reflecting collector edge, x = L, the stated backward flux is r times the forward flux. -/
theorem backward_flux_at_collector_eq_reflected_fraction (L el vr dens r : ℝ) (hL : 0 < L) (hel : 0 < el) (hvr : 0 < vr) (hdens : 0 < dens)
    (hr : 0 < r) (hne : L / (el * vr) + 1 / ((1 - r) * vr) ≠ 0) (hne1 : (1 - r) * vr ≠ 0)
    (hne2 : 1 - r ≠ 0) :
    dens / (L / (el * vr) + 1 / ((1 - r) * vr)) * (r / (1 - r) + (L - L) / el) = r * (dens / (L / (el * vr) + 1 / ((1 - r) * vr)) * (1 / (1 - r) + (L - L) / el)) := by
  ring

end ElectronFluxesInAQuasiBallistic
